import Mathlib

/-!
# Gyration phase and phase slip of an electron crossing a cyclotron resonance in a magnetic field gradient

An electron moves nonrelativistically, without collisions and at constant axial velocity v_z, along a static magnetic field. Its cyclotron frequency ω_c = ω + ω′z passes through the angular frequency ω of a right-hand rotating electric field at z = 0. The mirror force and the wave's magnetic field are neglected. With z = v_z t, the electron experiences ω_c = ω + at, where a = ω′v_z. The field's phase is ωt, or ωt − kz for a travelling wave; the phase slip is the gyration phase minus this phase.

In the theorems, tt is the time t since crossing z = 0, w0 is ω, aa is a = dω_c/dt along the path, gg is the gradient ω′ = dω_c/dz, vv is v_z, and kk is the wavenumber k. All are taken positive.
-/

open Real

namespace GyrationPhaseAndPhaseSlipOf

/-- The time derivative of the gyration phase Φ(t) = ωt + at²/2 is ω + at, the cyclotron frequency at the electron's position. -/
theorem gyration_phase_derivative_eq_cyclotron_frequency (tt aa w0 : ℝ) (htt : 0 < tt) (haa : 0 < aa) (hw0 : 0 < w0) :
    deriv (fun tt ↦ w0 * tt + aa * tt ^ 2 / 2) tt = w0 + aa * tt := by
  have hder : HasDerivAt (fun tt ↦ w0 * tt + aa * tt ^ 2 / 2) _ tt :=
    ((hasDerivAt_id' _).const_mul w0).fun_add ((((hasDerivAt_id' _).fun_pow 2).const_mul aa).div_const 2)
  rw [hder.deriv]
  ring

/-- The phase slip in a travelling wave, ω′v_z t²/2 + kv_z t, equals ω′v_z(t + k/ω′)²/2 minus the time-independent term ω′v_z(k/ω′)²/2. -/
theorem travelling_wave_phase_slip_completed_square (tt gg vv kk : ℝ) (htt : 0 < tt) (hgg : 0 < gg) (hvv : 0 < vv) (hkk : 0 < kk) :
    gg * vv * tt ^ 2 / 2 + kk * vv * tt = gg * vv * (tt + kk / gg) ^ 2 / 2 - gg * vv * (kk / gg) ^ 2 / 2 := by
  field_simp
  ring

end GyrationPhaseAndPhaseSlipOf
